import Mathlib

/-!
# Elastic energy errors of a supercell with a tetrahedral self-interstitial in silicon

A periodic cubic silicon supercell with Ns lattice sites, volume Oms per site and stress-free volume Vs = Ns·Oms holds one tetrahedral self-interstitial. Elasticity is linear, with the perfect crystal's elastic constants; Bs is the bulk modulus. The defect's elastic dipole tensor is Ps times the identity, with Ps taken positive, and its relaxation volume is Ps/Bs. The formation energy is the defective cell's energy minus (Ns+1)/Ns times the perfect cell's. A dilatation th (relative volume change) changes the defective cell's energy by −Ps·th + Bs·Vs·th²/2, so the pressure vanishes at th = Ps/(Bs·Vs). For an isotropic host with shear modulus Gs and longitudinal modulus Ms = Bs + 4Gs/3, the fixed-volume (th = 0) formation energy is taken from continuum elasticity as x + Ps²/(2·Ms·Vs), where x is the formation energy of the isolated defect.
-/

open Real

namespace ElasticEnergyErrorsOfASupercell

/-- The energy of the defective cell at zero dilatation exceeds that at the zero-pressure dilatation Ps/(Bs·Vs) by Bs·(Ps/Bs)²/(2·Vs), where Ps/Bs is the relaxation volume. -/
theorem fixed_volume_minus_zero_pressure_energy (Bs Ps Vs : ℝ) (hBs : 0 < Bs) (hPs : 0 < Ps) (hVs : 0 < Vs) :
    (-Ps) * 0 + Bs * Vs * 0 ^ 2 / 2 - ((-Ps) * (Ps / (Bs * Vs)) + Bs * Vs * (Ps / (Bs * Vs)) ^ 2 / 2) = Bs * (Ps / Bs) ^ 2 / (2 * Vs) := by
  field_simp
  ring

/-- In the isotropic host, take the fixed-volume formation energy x + Ps²/(2·Ms·Vs) and the zero-pressure one, which is lower by Ps²/(2·Bs·Vs). Their mean with the respective weights 4Gs/(3Ms) and Bs/Ms equals the isolated-defect value x. -/
theorem weighted_mean_eq_isolated_defect_energy (Bs Gs Ps Vs x Ms : ℝ) (hBs : 0 < Bs) (hGs : 0 < Gs) (hPs : 0 < Ps) (hVs : 0 < Vs)
    (eMs : Ms = Bs + 4 * Gs / 3) :
    4 * Gs / (3 * Ms) * (x + Ps ^ 2 / (2 * Ms * Vs)) + Bs / Ms * (x + Ps ^ 2 / (2 * Ms * Vs) - Ps ^ 2 / (2 * Bs * Vs)) = x := by
  subst eMs
  field_simp
  ring

/-- When both cells have the dilatation th, the energy change of the defective cell minus (Ns+1)/Ns times the elastic energy of the perfect cell equals −Ps·th − Bs·Oms·th²/2. This shift of the formation energy does not contain the number of sites Ns. -/
theorem formation_energy_shift_under_common_dilatation (Bs Ps Ns Oms th : ℝ) (hBs : 0 < Bs) (hPs : 0 < Ps) (hNs : 0 < Ns) (hOms : 0 < Oms) :
    (-Ps) * th + Bs * (Ns * Oms) * th ^ 2 / 2 - (Ns + 1) / Ns * Bs * Ns * Oms * th ^ 2 / 2 = (-Ps) * th - Bs * Oms * th ^ 2 / 2 := by
  field_simp
  ring

end ElasticEnergyErrorsOfASupercell
